import Mathlib

/-!
# Survival of trapped holes under electron tunnelling in an irradiated buried oxide

Trapped holes in the buried oxide of an irradiated silicon-on-insulator transistor are neutralised by electrons tunnelling from the silicon film. In the theorems, x is the depth in the oxide measured from the film, tt is the storage time, tau is the tunnelling time constant, and k = √(2m*E_b)/ħ is the decay constant of the electron wavefunction, with tunnelling mass m* and barrier height E_b. All four are positive.

A hole at depth x is neutralised at the rate r = exp(−2·k·x)/tau. The premises are that k and tau are independent of position, time and trapped charge, that neutralisation is permanent, and that holes neither move nor disappear by another route. The surviving fraction of holes is then f = exp(−u), where u = tt·exp(−2·k·x)/tau. The theorems give derivatives of this expression for f.
-/

open Real

namespace SurvivalOfTrappedHolesUnderElectron

/-- The surviving fraction f = exp(−u) satisfies ∂f/∂tt = −r·f at fixed depth, where r = exp(−2·k·x)/tau is the neutralisation rate. -/
theorem surviving_fraction_satisfies_rate_equation (x k tt tau : ℝ) (hx : 0 < x) (hk : 0 < k) (htt : 0 < tt) (htau : 0 < tau) :
    deriv (fun tt ↦ exp ((-tt) * exp ((-2) * k * x) / tau)) tt = (-exp ((-2) * k * x)) / tau * exp ((-tt) * exp ((-2) * k * x) / tau) := by
  have hder : HasDerivAt (fun tt ↦ exp ((-tt) * exp ((-2) * k * x) / tau)) _ tt :=
    (((hasDerivAt_id' _).fun_neg.mul_const (exp ((-2) * k * x))).div_const tau).exp
  rw [hder.deriv]
  ring

/-- At fixed depth, the decrease of the surviving fraction per unit natural logarithm of time, −tt·∂f/∂tt, equals u·exp(−u). -/
theorem surviving_fraction_loss_per_log_time (x k tt tau : ℝ) (hx : 0 < x) (hk : 0 < k) (htt : 0 < tt) (htau : 0 < tau) :
    (-tt) * deriv (fun tt ↦ exp ((-tt) * exp ((-2) * k * x) / tau)) tt = tt * exp ((-2) * k * x) / tau * exp ((-tt) * exp ((-2) * k * x) / tau) := by
  have hder : HasDerivAt (fun tt ↦ exp ((-tt) * exp ((-2) * k * x) / tau)) _ tt :=
    (((hasDerivAt_id' _).fun_neg.mul_const (exp ((-2) * k * x))).div_const tau).exp
  rw [hder.deriv]
  ring

/-- At fixed time, the derivative of the surviving fraction with respect to depth, which is the shape of the tunnelling front, is ∂f/∂x = 2·k·u·exp(−u). -/
theorem surviving_fraction_depth_derivative (x k tt tau : ℝ) (hx : 0 < x) (hk : 0 < k) (htt : 0 < tt) (htau : 0 < tau) :
    deriv (fun x ↦ exp ((-tt) * exp ((-2) * k * x) / tau)) x = 2 * k * (tt * exp ((-2) * k * x) / tau) * exp ((-tt) * exp ((-2) * k * x) / tau) := by
  have hder : HasDerivAt (fun x ↦ exp ((-tt) * exp ((-2) * k * x) / tau)) _ x :=
    ((((hasDerivAt_id' _).const_mul ((-2) * k)).exp.const_mul (-tt)).div_const tau).exp
  rw [hder.deriv]
  ring

end SurvivalOfTrappedHolesUnderElectron
